import Mathlib

/-!
# Cu₃Sn and Cu₆Sn₅ growth between copper and tin

Cu₃Sn (index 1) and Cu₆Sn₅ (index 2) form planar layers between Cu and Sn at constant temperature. Only Cu moves, its flux is uniform across each layer, and the interface reactions are linear. Fluxes and concentrations are number fluxes and number concentrations multiplied by a fixed reference atomic volume Ω₀.

For each compound, q1 and q2 are the equilibrium Cu concentration drops from the Cu-side to the Sn-side face, d1 and d2 the diffusivities, and p1 and p2 the effective interface rate constants (1/p1 and 1/p2 are the sums of the reciprocal rate constants of the layer's two interfaces). x1 is the Cu₃Sn thickness, and xth is the Cu₆Sn₅ thickness above which this Cu₃Sn layer grows while Sn remains.

For Cu₆Sn₅ growing alone from zero thickness, q, p and d stand for q2, p2 and d2. X is its thickness at time t, and g = 5v/(6Ω₀), with v the volume of Cu₆Sn₅ per Sn atom.
-/

open Real

namespace CuSnAndCuSnGrowth

/-- When the Cu₆Sn₅ layer has the threshold thickness xth, the Cu flux through it equals the Cu flux through the Cu₃Sn layer of thickness x1. -/
theorem cu_fluxes_equal_at_threshold_thickness (q1 q2 p1 p2 d1 d2 x1 xth : ℝ) (hq1 : 0 < q1) (hq2 : 0 < q2) (hp1 : 0 < p1)
    (hp2 : 0 < p2) (hd1 : 0 < d1) (hd2 : 0 < d2) (hx1 : 0 < x1) (hne : 1 / p2 + xth / d2 ≠ 0)
    (exth : xth = d2 * (q2 / q1 * (1 / p1 + x1 / d1) - 1 / p2)) :
    q2 / (1 / p2 + xth / d2) = q1 / (1 / p1 + x1 / d1) := by
  subst exth
  field_simp
  ring

/-- The time derivative of the explicit Cu₆Sn₅ thickness X equals g times the Cu flux through a layer of that thickness. -/
theorem cu6sn5_thickness_satisfies_growth_rate_equation (g q p d t X : ℝ) (hg : 0 < g) (hq : 0 < q) (hp : 0 < p) (hd : 0 < d) (ht : 0 < t)
    (hne : 1 / p + X / d ≠ 0) (eX : X = (-d) / p + √((d / p) ^ 2 + 2 * d * g * q * t)) :
    deriv (fun t ↦ (-d) / p + √((d / p) ^ 2 + 2 * d * g * q * t)) t = g * q / (1 / p + X / d) := by
  subst eX
  have hder : HasDerivAt (fun t ↦ (-d) / p + √((d / p) ^ 2 + 2 * d * g * q * t)) _ t :=
    ((((hasDerivAt_id' _).const_mul (2 * d * g * q)).const_add ((d / p) ^ 2)).sqrt (by positivity)).const_add ((-d) / p)
  rw [hder.deriv]
  field_simp
  ring

end CuSnAndCuSnGrowth
